import Mathlib

/-!
# Secant steps of Anderson mixing in one and two dimensions

Anderson mixing seeks a zero of the residual F of a self-consistency cycle. When its depth equals the dimension and the difference matrices of points and residuals are invertible, it steps to the zero of the affine interpolant of F through the stored points.

The first example is F(x) = x + x² with the zero x = 0. Here y1 is the newest point and y2 the previous one; both are positive and so equal their errors.

The second example is F(u,v) = (u, v + u²), with its zero at the origin. The stored points are (hh,0), (−hh,0) and (0,η), so hh > 0 is the distance of each of the first two from the solution. For η > 0 and η ≠ hh², the next point is (0, hh²η/(hh² − η)). The theorems take this expression as given and evaluate it for two choices of η.
-/

open Real

namespace SecantStepsOfAndersonMixingIn

/-- For F(x) = x + x² and positive points y1, y2 with different residuals, the secant step leads to y1·y2/(1 + y1 + y2), the product of the last two errors divided by 1 + y1 + y2. -/
theorem secant_step_contains_product_of_errors (y1 y2 : ℝ) (hy1 : 0 < y1) (hy2 : 0 < y2) (hne : y1 + y1 ^ 2 - (y2 + y2 ^ 2) ≠ 0) :
    y1 - (y1 + y1 ^ 2) * (y1 - y2) / (y1 + y1 ^ 2 - (y2 + y2 ^ 2)) = y1 * y2 / (1 + y1 + y2) := by
  grind

/-- For η = hh, with hh > 0 and hh ≠ 1, the second coordinate hh²η/(hh² − η) of the next point equals −hh²/(1 − hh). -/
theorem next_v_for_eta_eq_h (hh : ℝ) (hhh : 0 < hh) (hne : hh ^ 2 - hh ≠ 0) (hne1 : 1 - hh ≠ 0) :
    hh ^ 2 * hh / (hh ^ 2 - hh) = (-hh ^ 2) / (1 - hh) := by
  grind

/-- For η = hh²/(1 + hh²), with hh > 0 and η ≠ hh², the second coordinate hh²η/(hh² − η) of the next point equals 1, however small hh is. -/
theorem next_v_eq_one_for_eta_eq_h_sq_div_one_add_h_sq (hh : ℝ) (hhh : 0 < hh) (hne : hh ^ 2 - hh ^ 2 / (1 + hh ^ 2) ≠ 0) :
    hh ^ 2 * (hh ^ 2 / (1 + hh ^ 2)) / (hh ^ 2 - hh ^ 2 / (1 + hh ^ 2)) = 1 := by
  field_simp
  ring

end SecantStepsOfAndersonMixingIn
